import Mathlib

/-!
# Thomas–Fermi kinetic energy error for N fermions in a one-dimensional box

N non-interacting spinless fermions of mass m fill the lowest levels εj² (j = 1, …, N) of a hard-wall box of length L, with ε = π²ħ²/(2mL²). Write θ = πx/L and ⟨·⟩ for the box average. The ground-state density n, scaled as u = Ln, is u = N − C = nu − D/2, where C = Σ cos 2jθ over occupied levels, nu = N + 1/2 and D = sin(2·nu·θ)/sin θ. The averages of powers of C and D are taken as given.

P = N³ + 3N²/2 + N/2 is the exact kinetic energy T in units of ε/3. Q = N³ + 9N²/8 + 3N/8 is, in the same units, the Thomas–Fermi energy T_TF = (ε/3)⟨u³⟩ on the ground-state density. The relative error is r = (T_TF − T)/T, negative for an underestimate.
-/

open Real

namespace ThomasFermiKineticEnergyErrorFor

/-- The polynomial P exceeds its value at N − 1 by 3N², which is the energy of level N in units of ε/3. -/
theorem exact_energy_increment (N P : ℝ) (hN : 0 < N) (eP : P = N ^ 3 + 3 * N ^ 2 / 2 + N / 2) :
    P - ((N - 1) ^ 3 + 3 * (N - 1) ^ 2 / 2 + (N - 1) / 2) = 3 * N ^ 2 := by
  subst eP
  ring

/-- With ⟨C⟩ = 0, ⟨C²⟩ = N/2 and ⟨C³⟩ = 3N(N − 1)/8 inserted, the expansion of ⟨(N − C)³⟩ equals Q. -/
theorem thomas_fermi_energy_from_cosine_moments (N Q : ℝ) (hN : 0 < N) (eQ : Q = N ^ 3 + 9 * N ^ 2 / 8 + 3 * N / 8) :
    N ^ 3 + 3 * N * (N / 2) - 3 * N * (N - 1) / 8 = Q := by
  subst eQ
  ring

/-- At nu = N + 1/2, the expression nu³ − nu/4 equals the exact kinetic energy P. -/
theorem exact_energy_in_terms_of_nu (N P : ℝ) (hN : 0 < N) (eP : P = N ^ 3 + 3 * N ^ 2 / 2 + N / 2) :
    (N + 1 / 2) ^ 3 - (N + 1 / 2) / 4 = P := by
  subst eP
  ring

/-- At nu = N + 1/2, the expression nu³ − 3·nu²/8 − 1/32 equals the Thomas–Fermi energy Q. -/
theorem thomas_fermi_energy_in_terms_of_nu (N Q : ℝ) (hN : 0 < N) (eQ : Q = N ^ 3 + 9 * N ^ 2 / 8 + 3 * N / 8) :
    (N + 1 / 2) ^ 3 - 3 * (N + 1 / 2) ^ 2 / 8 - 1 / 32 = Q := by
  subst eQ
  ring

/-- The deficit T − T_TF in units of ε, which is (P − Q)/3, equals N(3N + 1)/24. -/
theorem energy_deficit_closed_form (N P Q : ℝ) (hN : 0 < N) (eP : P = N ^ 3 + 3 * N ^ 2 / 2 + N / 2)
    (eQ : Q = N ^ 3 + 9 * N ^ 2 / 8 + 3 * N / 8) :
    (P - Q) / 3 = N * (3 * N + 1) / 24 := by
  subst eQ eP
  ring

/-- The relative error (Q − P)/P of the Thomas–Fermi energy equals r = −(3N + 1)/[4(N + 1)(2N + 1)]. -/
theorem relative_error_closed_form (N P Q r : ℝ) (hN : 0 < N) (eP : P = N ^ 3 + 3 * N ^ 2 / 2 + N / 2)
    (eQ : Q = N ^ 3 + 9 * N ^ 2 / 8 + 3 * N / 8)
    (er : r = (-(3 * N + 1)) / (4 * (N + 1) * (2 * N + 1))) :
    (Q - P) / P = r := by
  subst er eQ eP
  field_simp
  ring

/-- The value N³, which is the Thomas–Fermi energy of the uniform density u = N in units of ε/3, has the relative error (N³ − P)/P = 4r, where r = −(3N + 1)/[4(N + 1)(2N + 1)] is the error on the ground-state density. -/
theorem uniform_density_relative_error_eq_four_r (N P r : ℝ) (hN : 0 < N) (eP : P = N ^ 3 + 3 * N ^ 2 / 2 + N / 2)
    (er : r = (-(3 * N + 1)) / (4 * (N + 1) * (2 * N + 1))) :
    (N ^ 3 - P) / P = 4 * r := by
  subst er eP
  field_simp
  ring

end ThomasFermiKineticEnergyErrorFor
